import Mathlib

/-!
# Spin–orbit doublets of an electron outside a polarizable core

An electron with quantum numbers n, l moves at distance r outside a core of net charge Z and dipole polarizability A (atomic units; α is the fine-structure constant). A static potential V gives the spin–orbit coefficient ξ = α²(dV/dr)/(2r). Polarization adds −A/(2r⁴) to −Z/r. Its direct contribution α²A/r⁶ to ξ is cancelled by the induced dipole's magnetic field, leaving only the change of ⟨r⁻³⟩. To first order, for l≥2, this multiplies the doublet interval by 1+A·Z²·C(n,l).

Cf is C(n,3); k0, k1, −k2, −k3 are its coefficients in powers of 1/n, and S3 = 2/5+1/3+2/7+1/4+2/9. M2 to M6 are the Coulomb averages ⟨r⁻²⟩ to ⟨r⁻⁶⟩. The formulas for Cf and these averages are premises. Further, lam = l(l+1), Pn = 5−(3·lam−1)/n², and gap0 is the Coulomb doublet interval divided by α².
-/

open Real

namespace SpinOrbitDoubletsOfAnElectron

/-- With M3 = Z·M2/lam, the Coulomb spin–orbit constant divided by α², which is Z·M3/2, equals Z⁴/[2n³l(l + ½)(l + 1)]. -/
theorem coulomb_spin_orbit_constant_closed_form (Z n l M2 lam M3 : ℝ) (hZ : 0 < Z) (hn : 0 < n) (hl : 0 < l)
    (eM2 : M2 = Z ^ 2 / (n ^ 3 * (l + 1 / 2))) (elam : lam = l * (l + 1))
    (eM3 : M3 = Z * M2 / lam) :
    Z * M3 / 2 = Z ^ 4 / (2 * n ^ 3 * l * (l + 1 / 2) * (l + 1)) := by
  subst eM3 elam eM2
  field_simp

/-- Half the difference of j(j + 1) between j = l + ½ and j = l − ½, multiplied by Z·M3/2, equals gap0 = Z⁴/(2n³·lam). -/
theorem coulomb_doublet_interval_closed_form (Z n l M2 lam M3 gap0 : ℝ) (hZ : 0 < Z) (hn : 0 < n) (hl : 0 < l)
    (eM2 : M2 = Z ^ 2 / (n ^ 3 * (l + 1 / 2))) (elam : lam = l * (l + 1))
    (eM3 : M3 = Z * M2 / lam) (egap0 : gap0 = Z ^ 4 / (2 * n ^ 3 * lam)) :
    ((l + 1 / 2) * (l + 3 / 2) - (l - 1 / 2) * (l + 1 / 2)) / 2 * Z * M3 / 2 = gap0 := by
  subst egap0 eM3 elam eM2
  field_simp
  ring

/-- The derivative of the polarization potential −A/(2r⁴) with respect to r, divided by 2r, equals A/r⁶. This is the term of ξ/α² due to the induced dipole's electric field alone. -/
theorem polarization_potential_electric_spin_orbit_term (r A : ℝ) (hr : 0 < r) (hA : 0 < A) :
    deriv (fun r ↦ (-A) / (2 * r ^ 4)) r / (2 * r) = A / r ^ 6 := by
  have hder : HasDerivAt (fun r ↦ (-A) / (2 * r ^ 4)) _ r :=
    (hasDerivAt_const _ (-A)).fun_div (((hasDerivAt_id' _).fun_pow 4).const_mul 2) (by positivity)
  rw [hder.deriv]
  field_simp
  ring

/-- For the nf levels (l = 3), the given formula for Cf equals the cubic k0 + k1/n − k2/n² − k3/n³, with the stated values of k0, k1, k2 and k3. -/
theorem nf_correction_coefficient_is_cubic_in_inverse_n (n Cf S3 k0 k1 k2 k3 : ℝ) (hn : 0 < n)
    (eCf : Cf = 2 / (3 * (3 + 1) * (4 * (3 * (3 + 1)) - 3)) * (2 * (5 - (3 * (3 * (3 + 1)) - 1) / n ^ 2) / (3 * (3 + 1) - 2) + ((3 - 3 * (3 + 1) / n ^ 2) * (5 / n + (1 / (3 - 1 / 2) + 1 / 3 + 1 / (3 + 1 / 2) + 1 / (3 + 1) + 1 / (3 + 3 / 2))) - (6 * n - 2 * 3 - 1) / n ^ 2) / (2 * 3 + 1)))
    (eS3 : S3 = 1 / (3 - 1 / 2) + 1 / 3 + 1 / (3 + 1 / 2) + 1 / (3 + 1) + 1 / (3 + 3 / 2))
    (ek0 : k0 = (1 + 3 * S3 / 7) / 270) (ek1 : k1 = 9 / 7 / 270)
    (ek2 : k2 = (7 + (12 * S3 - 7) / 7) / 270) (ek3 : k3 = 60 / 7 / 270) :
    Cf = k0 + k1 / n - k2 / n ^ 2 - k3 / n ^ 3 := by
  subst ek3 ek2 ek1 ek0 eS3 eCf
  field_simp
  ring

end SpinOrbitDoubletsOfAnElectron
